import Mathlib

/-!
# Exchange narrowing in a spin chain: exchange frequency and dipolar weights

A periodic chain of N ≥ 4 spins S, at infinite temperature, makes an angle θ with a static field. Neighbours are coupled by isotropic exchange H_ex of strength J and by dipolar coupling of strength ω_d, both in angular frequency units. The secular dipolar term is proportional to Q₀ = Σⱼ(3SⱼᶻSⱼ₊₁ᶻ − Sⱼ·Sⱼ₊₁). The exchange frequency obeys ω_e² = ‖[H_ex, Q₀]‖²/‖Q₀‖², where ‖P‖² = Tr(P†P)/Tr 1.

In the first theorem, x = S(S+1). In the second, x = cos θ.

The dipolar components m = −2, …, 2 enter the second cumulant of the relaxation function with weights W_m. In units of S(S+1)ω_d², these are W₀ = (3/2)(1 − 3cos²θ)², W₁ = 6 sin²θ cos²θ, W₋₁ = 9 sin²θ cos²θ, W₋₂ = (3/2)sin⁴θ and W₂ = 0. The norms and weights are taken as given; the theorems prove the algebra that combines them.
-/

open Real

namespace ExchangeNarrowingInASpinChain

/-- For x = S(S+1) > 0, the three-site and two-site contributions to ‖[H_ex, Q₀]‖²/(NJ²), namely (4/3)x³ and (4/5)x²(x − 3/4), added and divided by ‖Q₀‖²/N = (2/3)x², give (16/5)x − 9/10, the value of ω_e²/J². -/
theorem exchange_frequency_squared_from_norms (x : ℝ) (hx : 0 < x) :
    (4 / 3 * x ^ 3 + 4 / 5 * x ^ 2 * (x - 3 / 4)) / (2 / 3 * x ^ 2) = 16 / 5 * x - 9 / 10 := by
  field_simp
  ring

/-- For x = cos θ > 0, the secular weight W₀ and the nonsecular weights W₁ + W₋₁ and W₋₂ add up to 3(1 + cos²θ), in units of S(S+1)ω_d². -/
theorem sum_of_dipolar_weights (x : ℝ) (hx : 0 < x) :
    3 / 2 * (1 - 3 * x ^ 2) ^ 2 + 15 * x ^ 2 * (1 - x ^ 2) + 3 / 2 * (1 - x ^ 2) ^ 2 = 3 * (1 + x ^ 2) := by
  ring

end ExchangeNarrowingInASpinChain
